import Mathlib

/-!
# Recombination at midgap centres in a forward-biased p-n junction

A forward-biased p-n junction contains independent midgap recombination centres with equal electron and hole lifetimes τ. Carriers obey Boltzmann statistics, and detailed balance fixes emission. The symbols ns, ps and nis are the positive electron, hole and intrinsic densities. If f is the filled fraction of centres, the net capture rates per volume are [ns(1 − f) − nis·f]/τ for electrons and [ps·f − nis(1 − f)]/τ for holes; in the steady state they are equal.

When emission is neglected, a centre alternately waits for an electron and a hole, and its cycle frequency is the reciprocal of the sum of the two mean waits. Their product t₀² is the same throughout the depletion layer, so the highest frequency is 1/(2t₀). The symbol ys is a centre's frequency divided by this maximum, physically between 0 and 1; its mean waits are t₀[1 ± √(1 − ys²)]/ys.
-/

open Real

namespace RecombinationAtMidgapCentresInA

/-- At the filled fraction f = (ns + nis)/(ns + ps + 2·nis), the net electron and hole capture rates, each multiplied by τ, are equal. -/
theorem steady_occupancy_balances_electron_and_hole_capture (ns ps nis : ℝ) (hns : 0 < ns) (hps : 0 < ps) (hnis : 0 < nis) :
    ns * (1 - (ns + nis) / (ns + ps + 2 * nis)) - nis * (ns + nis) / (ns + ps + 2 * nis) = ps * (ns + nis) / (ns + ps + 2 * nis) - nis * (1 - (ns + nis) / (ns + ps + 2 * nis)) := by
  field_simp
  ring

/-- At the filled fraction f = (ns + nis)/(ns + ps + 2·nis), τ times the net electron capture rate equals (ns·ps − nis²)/(ns + ps + 2·nis), which is τ times the Shockley-Read-Hall rate. -/
theorem net_electron_capture_eq_shockley_read_hall_rate (ns ps nis : ℝ) (hns : 0 < ns) (hps : 0 < ps) (hnis : 0 < nis) :
    ns * (1 - (ns + nis) / (ns + ps + 2 * nis)) - nis * (ns + nis) / (ns + ps + 2 * nis) = (ns * ps - nis ^ 2) / (ns + ps + 2 * nis) := by
  field_simp
  ring

/-- The expressions [1 ± √(1 − ys²)]/ys for a centre's two mean waits, in units of t₀, add up to 2/ys. -/
theorem mean_waits_sum_to_two_over_relative_frequency (ys : ℝ) (hys : 0 < ys) :
    (1 + √(1 - ys ^ 2)) / ys + (1 - √(1 - ys ^ 2)) / ys = 2 / ys := by
  ring

end RecombinationAtMidgapCentresInA
